import Mathlib

/-!
# Deposition rates from two cosine-law evaporation sources

Two point sources with horizontal faces, A and B, sit at x = −sp/2 and x = +sp/2, y = 0, a distance ht below a parallel, stationary substrate. They emit QA and QB atoms per unit time by the cosine law. Atoms fly straight, and constant fractions etaA and etaB stick.

The squared distances from the sources to the substrate point (x, y) are rA2 and rB2. Rsq = ht² + sp²/4 is the squared distance from either source to the substrate midpoint x = y = 0. A's deposition rate, in atoms per unit area and time, is taken as JA = (etaA·QA/π)·cosθ·cosφ/rA2, with emission and incidence cosines both ht/√rA2; B's is analogous. cz is the film's atomic fraction of A at the midpoint, and gs = 4·sp/Rsq is a geometric factor, an inverse length.
-/

open Real

namespace DepositionRatesFromTwoCosineLaw

/-- With both cosines equal to ht/√rA2, the deposition rate of A is JA = etaA·QA·ht²/(π·rA2²). At fixed height it is inversely proportional to the fourth power of the distance from the source. -/
theorem deposition_rate_inverse_fourth_power_of_distance (x y sp ht QA etaA rA2 JA : ℝ) (hsp : 0 < sp) (hht : 0 < ht) (hQA : 0 < QA)
    (hetaA : 0 < etaA) (hne : rA2 ≠ 0) (hne1 : √rA2 ≠ 0) (hne2 : π * rA2 ^ 2 ≠ 0)
    (erA2 : rA2 = ht ^ 2 + (x + sp / 2) ^ 2 + y ^ 2)
    (eJA : JA = etaA * QA / π * (ht / √rA2) * (ht / √rA2) / rA2) :
    JA = etaA * QA * ht ^ 2 / (π * rA2 ^ 2) := by
  subst eJA erA2
  field_simp
  rw [Real.sq_sqrt (by positivity)]
  ring

/-- The product cz·(1 − cz) of the atomic fractions of A and B at the midpoint equals 1/4 − (cz − 1/2)². -/
theorem product_of_atomic_fractions_completed_square (cz : ℝ) (hcz : 0 < cz) :
    cz * (1 - cz) = 1 / 4 - (cz - 1 / 2) ^ 2 := by
  ring

/-- When the source separation is twice the substrate height, the geometric factor 4·sp/(ht² + sp²/4) equals 4/ht. -/
theorem geometric_factor_at_separation_twice_height (ht : ℝ) (hht : 0 < ht) :
    4 * (2 * ht) / (ht ^ 2 + (2 * ht) ^ 2 / 4) = 4 / ht := by
  field_simp
  ring

end DepositionRatesFromTwoCosineLaw
